import Mathlib

/-!
# Thermal level populations and the Mie absorption line of a small metal sphere

Absorption at angular frequency ω depends on the population difference of resonant levels. For two levels ħω apart, in equilibrium at temperature T, Es = ħω/(k_BT).

A metal sphere in vacuum is modelled by the permittivity Bs − ω_p²/(ω² + iγω), with background permittivity Bs, plasma frequency ω_p and damping γ. For radius R ≪ c/ω and without radiation damping, its absorption cross section is taken as σ = σ₀/(1 + xs²). Here ω₀ = ω_p/√(Bs + 2) is the Mie frequency, σ₀ = 12πR³ω_p²/((Bs + 2)²cγ) is the peak height, and xs = (ω² − ω₀²)/(γω) is the detuning at the original damping. Doubling γ halves both the peak height and the detuning. Derivatives are taken with respect to Bs at fixed R, ω_p and γ. The variables Es, xs and Bs are assumed positive.
-/

open Real

namespace ThermalLevelPopulationsAndTheMie

/-- For two levels in thermal equilibrium, the lower population 1/(1 + exp(−Es)) minus the upper population exp(−Es)/(1 + exp(−Es)) equals (1 − exp(−Es))/(1 + exp(−Es)). -/
theorem two_level_thermal_population_difference (Es : ℝ) (hEs : 0 < Es) :
    1 / (1 + exp (-Es)) - exp (-Es) / (1 + exp (-Es)) = (1 - exp (-Es)) / (1 + exp (-Es)) := by
  ring

/-- At a detuning xs > 0, the line shape with doubled damping, (1/2)/(1 + (xs/2)²), is 2(1 + xs²)/(4 + xs²) times the original line shape 1/(1 + xs²). -/
theorem cross_section_ratio_for_doubled_damping (xs : ℝ) (hxs : 0 < xs) :
    1 / 2 / (1 + (xs / 2) ^ 2) * (1 + xs ^ 2) = 2 * (1 + xs ^ 2) / (4 + xs ^ 2) := by
  field_simp
  ring

/-- The logarithmic derivative of ω₀/ω_p = 1/√(Bs + 2) with respect to the background permittivity Bs is −1/(2(Bs + 2)). -/
theorem mie_frequency_log_derivative_wrt_background_permittivity (Bs : ℝ) (hBs : 0 < Bs) :
    deriv (fun Bs ↦ log (1 / √(Bs + 2))) Bs = (-1) / (2 * (Bs + 2)) := by
  have hder : HasDerivAt (fun Bs ↦ log (1 / √(Bs + 2))) _ Bs :=
    ((hasDerivAt_const _ 1).fun_div (((hasDerivAt_id' _).add_const 2).sqrt (by positivity)) (by positivity)).log (by positivity)
  rw [hder.deriv]
  field_simp
  rw [Real.sq_sqrt (by positivity)]
  ring

/-- The logarithmic derivative of the factor 1/(Bs + 2)² in the peak height σ₀ with respect to the background permittivity Bs is −2/(Bs + 2). -/
theorem peak_height_log_derivative_wrt_background_permittivity (Bs : ℝ) (hBs : 0 < Bs) :
    deriv (fun Bs ↦ log (1 / (Bs + 2) ^ 2)) Bs = (-2) / (Bs + 2) := by
  have hder : HasDerivAt (fun Bs ↦ log (1 / (Bs + 2) ^ 2)) _ Bs :=
    ((hasDerivAt_const _ 1).fun_div (((hasDerivAt_id' _).add_const 2).fun_pow 2) (by positivity)).log (by positivity)
  rw [hder.deriv]
  field_simp
  ring

end ThermalLevelPopulationsAndTheMie
